import Mathlib

/-!
# Energy and component ratio of the Dirac 1s orbital

An electron is bound to an infinitely heavy point nucleus of charge Z, with 0 < Zα < 1, where α is the fine-structure constant. Atomic units are used, so the speed of light is c = 1/α. The Dirac 1s orbital has a large radial component P ∝ r^γ exp(−Zr) and a small component Q = λP, so PQ is λ/(1 + λ²) times the radial density P² + Q². The radial Dirac equations give γ = √(1 − (Zα)²), λ = Zα/(1 + γ) and the orbital energy without rest energy ε = −Z²/(1 + γ). These values are taken as premises, with Zα written as √(1 − γ²). In the theorems, Zs is Z, g is γ, cc is c, es is ε and lam is λ.
-/

open Real

namespace EnergyAndComponentRatioOfThe

/-- For Z > 0, 0 < γ < 1 and c = Z/√(1 − γ²), the 1s orbital energy ε = −Z²/(1 + γ) equals c²(γ − 1). -/
theorem orbital_energy_eq_c_sq_mul_gamma_sub_one (Zs g cc es : ℝ) (hZs : 0 < Zs) (hg : 0 < g) (hne : √(1 - g ^ 2) ≠ 0)
    (ecc : cc = Zs / √(1 - g ^ 2)) (ees : es = (-Zs ^ 2) / (1 + g)) :
    es = cc ^ 2 * (g - 1) := by
  subst ees ecc
  grind

/-- For γ > 0 and the small-to-large component ratio λ = √(1 − γ²)/(1 + γ), the factor λ/(1 + λ²) equals √(1 − γ²)/2, which for the 1s orbital is Zα/2. -/
theorem component_product_factor_eq_half_z_alpha (g lam : ℝ) (hg : 0 < g) (hne : 1 + lam ^ 2 ≠ 0) (elam : lam = √(1 - g ^ 2) / (1 + g)) :
    lam / (1 + lam ^ 2) = √(1 - g ^ 2) / 2 := by
  subst elam
  grind

end EnergyAndComponentRatioOfThe
